import Mathlib

/-!
# Average loss of a Schottky rectifier as a function of its barrier

A Schottky rectifier with barrier phi (in volts) carries current density jf during a fraction d of each cycle. Otherwise it blocks voltage vr, and the field lowers the barrier by dl. Carriers cross with Boltzmann probability; j0 is the attempt current density and vt = kT/q. These parameters are independent of phi. Losses are cycle averages per unit area, without switching loss.

The following expressions are taken as given. Keeping only the dominant flux in each state, the forward voltage is phi − vt·ln(j0/jf) and the reverse current density is j0·exp((dl − phi)/vt). Missing the loss-minimizing barrier by δ then adds the loss d·jf·vt·(δ/vt − 1 + exp(−δ/vt)); y = |δ|/vt. Keeping both opposing fluxes, the loss in units of d·jf·vt is ln(1 + 1/s) + kap·s, where s = j0·exp(−phi/vt)/jf and kap = (1 − d)·vr·exp(dl/vt)·(1 − exp(−vr/vt))/(d·vt).
-/

open Real

namespace AverageLossOfASchottkyRectifier

/-- With only the dominant flux kept in each state, the derivative of the average loss with respect to the barrier phi is d·jf minus the average leakage loss (1 − d)·vr·j0·exp((dl − phi)/vt) divided by vt. -/
theorem deriv_average_loss_wrt_barrier (d jf vr vt j0 dl phi : ℝ) (hd : 0 < d) (hjf : 0 < jf) (hvr : 0 < vr) (hvt : 0 < vt)
    (hj0 : 0 < j0) (hdl : 0 < dl) (hphi : 0 < phi) :
    deriv (fun phi ↦ d * jf * (phi - vt * log (j0 / jf)) + (1 - d) * vr * j0 * exp ((dl - phi) / vt)) phi = d * jf - (1 - d) * vr * j0 * exp ((dl - phi) / vt) / vt := by
  have hder : HasDerivAt (fun phi ↦ d * jf * (phi - vt * log (j0 / jf)) + (1 - d) * vr * j0 * exp ((dl - phi) / vt)) _ phi :=
    (((hasDerivAt_id' _).sub_const (vt * log (j0 / jf))).const_mul (d * jf)).fun_add ((((hasDerivAt_id' _).const_sub dl).div_const vt).exp.const_mul ((1 - d) * vr * j0))
  rw [hder.deriv]
  ring

/-- In units of d·jf·vt, the excess loss exp(y) − 1 − y of a barrier too low by y·vt, minus the excess loss exp(−y) − 1 + y of a barrier too high by the same amount, equals 2(sinh y − y). -/
theorem low_minus_high_barrier_excess_loss (y : ℝ) (hy : 0 < y) :
    exp y - 1 - y - (exp (-y) - 1 + y) = 2 * (sinh y - y) := by
  simp only [Real.sinh_eq, Real.cosh_eq, Real.tanh_eq_sinh_div_cosh]
  field_simp
  ring

/-- With both fluxes kept, the derivative of the scaled loss ln(1 + 1/s) + kap·s with respect to s, the ratio of saturation current to forward current, is kap − 1/(s(1 + s)) for s > 0. -/
theorem deriv_scaled_loss_with_return_fluxes (s kap : ℝ) (hs : 0 < s) (hkap : 0 < kap) :
    deriv (fun s ↦ log (1 + 1 / s) + kap * s) s = kap - 1 / (s * (1 + s)) := by
  have hder : HasDerivAt (fun s ↦ log (1 + 1 / s) + kap * s) _ s :=
    ((((hasDerivAt_const _ 1).fun_div (hasDerivAt_id' _) (by positivity)).const_add 1).log (by positivity)).fun_add ((hasDerivAt_id' _).const_mul kap)
  rw [hder.deriv]
  field_simp
  ring

end AverageLossOfASchottkyRectifier
